import Mathlib

/-!
# Energy and forces for opposite axial displacements of the basal planes in hcp zinc: a spring model

A hexagonal close-packed crystal such as zinc has a cell of height Ls with two atoms, one in each basal plane. Their heights along the hexagonal axis are z1 and z2, equal to Ls/4 and 3Ls/4 in the undistorted crystal. Atom 1 is shifted up by the distance us and atom 2 down by us, so that z1 = Ls/4 + us and z2 = 3Ls/4 − us. This breaks the screw symmetry.

In the model, adjacent basal planes are joined by harmonic springs of rest length Ls/2, one of stiffness Ks per gap and cell. The two gaps have widths z2 − z1 and z1 + Ls − z2, so the energy per cell is (Ks/2)[(z2 − z1 − Ls/2)² + (z1 + Ls − z2 − Ls/2)²]. Ks, Ls and us are positive.
-/

open Real

namespace EnergyAndForcesForOppositeAxial

/-- With atom 1 shifted up by us and atom 2 shifted down by us, the spring energy per cell is 4·Ks·us². -/
theorem spring_energy_quadratic_in_displacement (Ks Ls us : ℝ) (hKs : 0 < Ks) (hLs : 0 < Ls) (hus : 0 < us) :
    Ks / 2 * ((3 * Ls / 4 - us - (Ls / 4 + us) - Ls / 2) ^ 2 + (Ls / 4 + us + Ls - (3 * Ls / 4 - us) - Ls / 2) ^ 2) = 4 * Ks * us ^ 2 := by
  ring

/-- At the displaced positions, the axial force on atom 1, minus the derivative of the spring energy with respect to z1 at fixed z2, is −4·Ks·us. -/
theorem restoring_force_on_atom_one (Ks Ls us : ℝ) (hKs : 0 < Ks) (hLs : 0 < Ls) (hus : 0 < us) :
    -deriv (fun z1 ↦ Ks / 2 * ((3 * Ls / 4 - us - z1 - Ls / 2) ^ 2 + (z1 + Ls - (3 * Ls / 4 - us) - Ls / 2) ^ 2)) (Ls / 4 + us) = (-4) * Ks * us := by
  have hder : HasDerivAt (fun z1 ↦ Ks / 2 * ((3 * Ls / 4 - us - z1 - Ls / 2) ^ 2 + (z1 + Ls - (3 * Ls / 4 - us) - Ls / 2) ^ 2)) _ (Ls / 4 + us) :=
    (((((hasDerivAt_id' _).const_sub (3 * Ls / 4 - us)).sub_const (Ls / 2)).fun_pow 2).fun_add (((((hasDerivAt_id' _).add_const Ls).sub_const (3 * Ls / 4 - us)).sub_const (Ls / 2)).fun_pow 2)).const_mul (Ks / 2)
  rw [hder.deriv]
  ring

/-- At the displaced positions, the axial force on atom 2, minus the derivative of the spring energy with respect to z2 at fixed z1, is +4·Ks·us. -/
theorem restoring_force_on_atom_two (Ks Ls us : ℝ) (hKs : 0 < Ks) (hLs : 0 < Ls) (hus : 0 < us) :
    -deriv (fun z2 ↦ Ks / 2 * ((z2 - (Ls / 4 + us) - Ls / 2) ^ 2 + (Ls / 4 + us + Ls - z2 - Ls / 2) ^ 2)) (3 * Ls / 4 - us) = 4 * Ks * us := by
  have hder : HasDerivAt (fun z2 ↦ Ks / 2 * ((z2 - (Ls / 4 + us) - Ls / 2) ^ 2 + (Ls / 4 + us + Ls - z2 - Ls / 2) ^ 2)) _ (3 * Ls / 4 - us) :=
    (((((hasDerivAt_id' _).sub_const (Ls / 4 + us)).sub_const (Ls / 2)).fun_pow 2).fun_add ((((hasDerivAt_id' _).const_sub (Ls / 4 + us + Ls)).sub_const (Ls / 2)).fun_pow 2)).const_mul (Ks / 2)
  rw [hder.deriv]
  ring

end EnergyAndForcesForOppositeAxial
